import Mathlib

/-!
# Noise measure of a cascade and the loop polynomial of a tunnel-diode amplifier

A linear amplifier with noise figure F and exchangeable gain G has the noise measure M = (F − 1)/(1 − 1/G). For two cascaded stages with positive output resistances, Friis's formula F₁₂ − 1 = (F₁ − 1) + (F₂ − 1)/G₁ is assumed. Here mm is the noise measure shared by both stages, and g1, g2 are their exchangeable gains.

A tunnel-diode junction is modelled as a negative differential conductance −gg in parallel with a capacitance cc. In a reflection amplifier it forms a loop with a series tuning inductance ll and a resistance rt, the sum of the diode's series resistance and the ideal circulator's reference resistance. With ss the Laplace variable (time dependence exp(ss·t)), the loop impedance is rt + ss·ll + 1/(ss·cc − gg); its zeros are the natural frequencies. Every variable is taken to be real and positive.
-/

open Real

namespace NoiseMeasureOfACascadeAnd

/-- For two stages with the same noise measure mm, the excess noise figure F₁₂ − 1 given by Friis's formula equals mm·(1 − 1/(g1·g2)), that of a single stage with noise measure mm and gain g1·g2. -/
theorem cascade_of_equal_noise_measure_stages (mm g1 g2 : ℝ) (hmm : 0 < mm) (hg1 : 0 < g1) (hg2 : 0 < g2) :
    mm * (1 - 1 / g1) + mm * (1 - 1 / g2) / g1 = mm * (1 - 1 / (g1 * g2)) := by
  ring

/-- For real positive ss, the loop impedance with its denominator ss·cc − gg cleared expands to a quadratic in ss with leading coefficient ll·cc, linear coefficient rt·cc − gg·ll and constant term 1 − gg·rt. -/
theorem tunnel_diode_loop_polynomial_expansion (ss ll cc gg rt : ℝ) (hss : 0 < ss) (hll : 0 < ll) (hcc : 0 < cc) (hgg : 0 < gg)
    (hrt : 0 < rt) :
    (rt + ss * ll) * (ss * cc - gg) + 1 = ll * cc * ss ^ 2 + (rt * cc - gg * ll) * ss + 1 - gg * rt := by
  ring

end NoiseMeasureOfACascadeAnd
